import Mathlib

/-!
# Valence-band anticrossing and the gap–spin-orbit crossover in InGaAsBi

In an unstrained In₀.₅₃Ga₀.₄₇As₁₋ₓBiₓ layer, x is the fraction of anion sites holding Bi. Energies are measured from the host Γ₈ valence edge at the same x, before its coupling to Bi. The Bi level lies at −B, and the host edge couples to the symmetric combination of Bi states with matrix element b√x. The upper level of this two-level problem is the alloy's valence edge, with energy Ep.

G is the host band gap minus the host spin-orbit splitting, both at x = 0. The other two band edges shift linearly with x, so that the alloy's gap minus its spin-orbit splitting is G − s·x − 2·Ep, which defines s. At the crossover the two are equal, which means √(B² + 4b²x) = G + B − s·x. P abbreviates s(G + B) + 2b².
-/

open Real

namespace ValenceBandAnticrossingAndTheGap

/-- The derivative of the valence-edge energy with respect to the Bi fraction x is b²/√(B² + 4b²x). -/
theorem deriv_valence_edge_wrt_bi_fraction (B b x : ℝ) (hB : 0 < B) (hb : 0 < b) (hx : 0 < x) :
    deriv (fun x ↦ ((-B) + √(B ^ 2 + 4 * b ^ 2 * x)) / 2) x = b ^ 2 / √(B ^ 2 + 4 * b ^ 2 * x) := by
  have hder : HasDerivAt (fun x ↦ ((-B) + √(B ^ 2 + 4 * b ^ 2 * x)) / 2) _ x :=
    (((((hasDerivAt_id' _).const_mul (4 * b ^ 2)).const_add (B ^ 2)).sqrt (by positivity)).const_add (-B)).div_const 2
  rw [hder.deriv]
  ring

/-- At the valence-edge energy Ep, the Bi weight Ep²/(Ep² + b²x) of the edge state equals Ep/(2Ep + B). -/
theorem bi_weight_of_valence_edge_state (B b x Ep : ℝ) (hB : 0 < B) (hb : 0 < b) (hx : 0 < x) (hne : Ep ^ 2 + b ^ 2 * x ≠ 0)
    (hne1 : 2 * Ep + B ≠ 0) (eEp : Ep = ((-B) + √(B ^ 2 + 4 * b ^ 2 * x)) / 2) :
    Ep ^ 2 / (Ep ^ 2 + b ^ 2 * x) = Ep / (2 * Ep + B) := by
  subst eEp
  grind

/-- The difference between the squares of the two sides of the crossover condition, (G + B − sx)² − (B² + 4b²x), is the quadratic s²x² − 2Px + G(G + 2B) in the Bi fraction. -/
theorem squared_crossover_condition_as_quadratic (B b x G s P : ℝ) (hB : 0 < B) (hb : 0 < b) (hx : 0 < x) (hG : 0 < G) (hs : 0 < s)
    (eP : P = s * (G + B) + 2 * b ^ 2) :
    (G + B - s * x) ^ 2 - B ^ 2 - 4 * b ^ 2 * x = s ^ 2 * x ^ 2 - 2 * P * x + G * (G + 2 * B) := by
  subst eP
  ring

/-- The radicand P² − s²G(G + 2B) in the solution for the crossover composition equals s²B² + 4sb²(G + B) + 4b⁴. -/
theorem crossover_radicand_expansion (B b G s P : ℝ) (hB : 0 < B) (hb : 0 < b) (hG : 0 < G) (hs : 0 < s)
    (eP : P = s * (G + B) + 2 * b ^ 2) :
    P ^ 2 - s ^ 2 * G * (G + 2 * B) = s ^ 2 * B ^ 2 + 4 * s * b ^ 2 * (G + B) + 4 * b ^ 4 := by
  subst eP
  ring

end ValenceBandAnticrossingAndTheGap
